import Mathlib

/-!
# Linear Response of a Resonant Accelerometer to Tones and White Noise

A proof mass on a spring with linear damping is driven by an input acceleration. Its displacement x obeys x″ + (w0/q) x′ + w0² x = a(t), where w0 is the undamped angular resonance frequency and q the quality factor. For a tone a(t) = A cos(w t) of angular frequency w, the steady displacement is A (P1 cos(w t) + R1 sin(w t)). P1 and R1 are thus the in-phase and quadrature displacements per unit acceleration amplitude, and D1 = (w0² − w²)² + (w0 w/q)² is their common denominator.

For white noise, u = w/w0 is the frequency ratio. The mean square displacement is proportional to the integral of 1/((1 − u²)² + u²/q²) over u from 0 to ∞. The substitution u → 1/u turns this integrand into u²/((1 − u²)² + u²/q²) without changing the integral.
-/

open Real

namespace LinearResponseOfAResonantAccelerometer

/-- The squares of the in-phase and quadrature displacements per unit acceleration amplitude add up to 1/D1. This sum is the squared displacement amplitude per unit squared acceleration amplitude. -/
theorem sq_displacement_amplitude_eq_one_div_denominator (w0 w q D1 P1 R1 : ℝ) (hw0 : 0 < w0) (hw : 0 < w) (hq : 0 < q) (hne : D1 ≠ 0)
    (eD1 : D1 = (w0 ^ 2 - w ^ 2) ^ 2 + (w0 * w / q) ^ 2) (eP1 : P1 = (w0 ^ 2 - w ^ 2) / D1)
    (eR1 : R1 = w0 * w / q / D1) :
    P1 ^ 2 + R1 ^ 2 = 1 / D1 := by
  subst eR1 eP1 eD1
  field_simp

/-- With s = u − 1/u, the expression (ds/du)/(s² + 1/q²) equals the sum of the two forms of the white-noise integrand, with numerators 1 and u². -/
theorem deriv_form_eq_sum_of_noise_integrands (q u : ℝ) (hq : 0 < q) (hu : 0 < u) (hne : (u - 1 / u) ^ 2 + 1 / q ^ 2 ≠ 0)
    (hne1 : (1 - u ^ 2) ^ 2 + u ^ 2 / q ^ 2 ≠ 0) :
    deriv (fun u ↦ u - 1 / u) u / ((u - 1 / u) ^ 2 + 1 / q ^ 2) = (1 + u ^ 2) / ((1 - u ^ 2) ^ 2 + u ^ 2 / q ^ 2) := by
  have hder : HasDerivAt (fun u ↦ u - 1 / u) _ u :=
    (hasDerivAt_id' _).fun_sub ((hasDerivAt_const _ 1).fun_div (hasDerivAt_id' _) (by positivity))
  rw [hder.deriv]
  field_simp
  ring

end LinearResponseOfAResonantAccelerometer
